import Mathlib

/-!
# Band energy and transmission through one altered bond in an atomic chain

An infinite chain of identical, equally spaced atoms has one orbital per atom. The orbitals are orthonormal and the site energy is zero. Neighbouring orbitals are coupled by the matrix element −t with t > 0, except at one altered bond, where the coupling is −a·t with a > 0. The symbol q is the wavevector times the spacing of the atoms. A wave in the uniform chain has the energy −2t cos q. Tq is the probability that a wave with this q is transmitted through the altered bond; its formula 4a² sin²q / (1 + a⁴ − 2a² cos 2q) is a premise here.
-/

open Real

namespace BandEnergyAndTransmissionThroughOne

/-- The derivative of the band energy −2t cos q with respect to q is 2t sin q. -/
theorem deriv_band_energy (q t : ℝ) (hq : 0 < q) (ht : 0 < t) :
    deriv (fun q ↦ (-2) * t * cos q) q = 2 * t * sin q := by
  have hder : HasDerivAt (fun q ↦ (-2) * t * cos q) _ q :=
    (hasDerivAt_id' _).cos.const_mul ((-2) * t)
  rw [hder.deriv]
  ring

/-- The transmission formula gives the same value when the coupling factor a of the altered bond is replaced by 1/a. A bond strengthened by some factor thus transmits as much as one weakened by the same factor. -/
theorem transmission_eq_of_inverse_coupling_factor (a q Tq : ℝ) (ha : 0 < a) (hq : 0 < q) (hne : 1 + a ^ 4 - 2 * a ^ 2 * cos (2 * q) ≠ 0)
    (hne1 : 1 + (1 / a) ^ 4 - 2 * (1 / a) ^ 2 * cos (2 * q) ≠ 0)
    (eTq : Tq = 4 * a ^ 2 * (sin q) ^ 2 / (1 + a ^ 4 - 2 * a ^ 2 * cos (2 * q))) :
    4 * (1 / a) ^ 2 * (sin q) ^ 2 / (1 + (1 / a) ^ 4 - 2 * (1 / a) ^ 2 * cos (2 * q)) = Tq := by
  subst eTq
  field_simp
  ring

end BandEnergyAndTransmissionThroughOne
